import Mathlib

/-!
# Level populations and the two-level spectrum of largest heat capacity

A system with finitely many states, such as a phosphorus donor in silicon, is in canonical equilibrium at temperature T. State i has reduced energy Eᵢ/kT, population pᵢ, and deviation uᵢ of its reduced energy from the mean. The variance V = ⟨u²⟩ is the heat capacity over k. At its maximum, each populated state obeys V + 2u = u², which leaves two levels.

The first two theorems take three states. In the first, t is the temperature, y1, y2, y3 are the positive energies divided by k, Zt is the partition function and Ut the mean energy divided by k. In the second, y1, y2, y3 are the positive reduced energies and Zy is the partition function. In the others, z > 0 is the reduced gap between the two levels (physically z > 2), and pz = (z − 2)/(2z) is the upper level's total population.
-/

open Real

namespace LevelPopulationsAndTheTwoLevel

/-- For three states in canonical equilibrium, the derivative of ln p₁ with respect to the temperature t is u₁/t, where u₁ = y1/t − Ut/t. -/
theorem temperature_derivative_of_log_population (y1 y2 y3 t Zt Ut : ℝ) (hy1 : 0 < y1) (hy2 : 0 < y2) (hy3 : 0 < y3) (ht : 0 < t)
    (eZt : Zt = exp ((-y1) / t) + exp ((-y2) / t) + exp ((-y3) / t))
    (eUt : Ut = (y1 * exp ((-y1) / t) + y2 * exp ((-y2) / t) + y3 * exp ((-y3) / t)) / Zt) :
    deriv (fun t ↦ log (exp ((-y1) / t) / (exp ((-y1) / t) + exp ((-y2) / t) + exp ((-y3) / t)))) t = (y1 / t - Ut / t) / t := by
  subst eUt eZt
  have hder : HasDerivAt (fun t ↦ log (exp ((-y1) / t) / (exp ((-y1) / t) + exp ((-y2) / t) + exp ((-y3) / t)))) _ t :=
    (((hasDerivAt_const _ (-y1)).fun_div (hasDerivAt_id' _) (by positivity)).exp.fun_div ((((hasDerivAt_const _ (-y1)).fun_div (hasDerivAt_id' _) (by positivity)).exp.fun_add ((hasDerivAt_const _ (-y2)).fun_div (hasDerivAt_id' _) (by positivity)).exp).fun_add ((hasDerivAt_const _ (-y3)).fun_div (hasDerivAt_id' _) (by positivity)).exp) (by positivity)).log (by positivity)
  rw [hder.deriv]
  field_simp
  ring

/-- For three states, the derivative of the population p₂ with respect to the reduced energy y1 of the first state is exp(−y2)·exp(−y1)/Zy², the product p₂p₁. -/
theorem population_derivative_in_other_reduced_energy (y1 y2 y3 Zy : ℝ) (hy1 : 0 < y1) (hy2 : 0 < y2) (hy3 : 0 < y3)
    (eZy : Zy = exp (-y1) + exp (-y2) + exp (-y3)) :
    deriv (fun y1 ↦ exp (-y2) / (exp (-y1) + exp (-y2) + exp (-y3))) y1 = exp (-y2) * exp (-y1) / Zy ^ 2 := by
  subst eZy
  have hder : HasDerivAt (fun y1 ↦ exp (-y2) / (exp (-y1) + exp (-y2) + exp (-y3))) _ y1 :=
    (hasDerivAt_const _ (exp (-y2))).fun_div (((hasDerivAt_id' _).fun_neg.exp.add_const (exp (-y2))).add_const (exp (-y3))) (by positivity)
  rw [hder.deriv]
  ring

/-- With V = (z² − 4)/4, the upper level's deviation u = 1 + z/2 satisfies V + 2u = u². -/
theorem upper_level_satisfies_stationarity_quadratic (z : ℝ) (hz : 0 < z) :
    (z ^ 2 - 4) / 4 + 2 * (1 + z / 2) = (1 + z / 2) ^ 2 := by
  ring

/-- With V = (z² − 4)/4, the lower level's deviation u = 1 − z/2 satisfies V + 2u = u². -/
theorem lower_level_satisfies_stationarity_quadratic (z : ℝ) (hz : 0 < z) :
    (z ^ 2 - 4) / 4 + 2 * (1 - z / 2) = (1 - z / 2) ^ 2 := by
  ring

/-- For pz = (z − 2)/(2z), the deviations 1 + z/2 and 1 − z/2, weighted by the populations pz and 1 − pz, cancel. -/
theorem two_level_mean_deviation_vanishes (z pz : ℝ) (hz : 0 < z) (epz : pz = (z - 2) / (2 * z)) :
    pz * (1 + z / 2) = (-(1 - pz)) * (1 - z / 2) := by
  subst epz
  field_simp
  ring

/-- For pz = (z − 2)/(2z), the ratio of the upper level's population to the lower level's is (z − 2)/(z + 2). -/
theorem upper_to_lower_population_ratio (z pz : ℝ) (hz : 0 < z) (hne : 1 - pz ≠ 0) (epz : pz = (z - 2) / (2 * z)) :
    pz / (1 - pz) = (z - 2) / (z + 2) := by
  subst epz
  grind

/-- For pz = (z − 2)/(2z), the two-level variance of the reduced energy, z²·pz·(1 − pz), equals (z² − 4)/4. -/
theorem two_level_variance_in_terms_of_gap (z pz : ℝ) (hz : 0 < z) (epz : pz = (z - 2) / (2 * z)) :
    z ^ 2 * pz * (1 - pz) = (z ^ 2 - 4) / 4 := by
  subst epz
  field_simp
  ring

end LevelPopulationsAndTheTwoLevel
